import Mathlib

/-!
# Electromigration through the lattice and along grain boundaries

Atoms in a uniform metal line drift under an electric force, through the grains or along the grain boundaries. They jump into vacancies, with the saddle point halfway.

In the first theorem, f is the force on an atom, y the jump length projected on the line, w the mean forward jump rate per atom without a force (vacancy fraction included), and th = kT.

The second theorem concerns parallel boundary slabs and the temperature q / log z at which both paths carry equal atomic currents. Both diffusivities follow Arrhenius laws, and the force is the same in both paths. Here q = (Q_L − Q_gb)/k, with the activation energies Q_L of the lattice and Q_gb of the boundaries, and z = D_L⁰d/(δD_gb⁰), with grain width d, slab width δ and Arrhenius prefactors D_L⁰ and D_gb⁰.

In the third theorem, x is the side of a square grain and y the slab width.
-/

open Real

namespace ElectromigrationThroughTheLatticeAndAlong

/-- At zero force, the derivative of the drift velocity with respect to the force is the squared projected jump length times the forward jump rate, divided by kT. -/
theorem deriv_drift_velocity_at_zero_force (y w th : ℝ) (hy : 0 < y) (hw : 0 < w) (hth : 0 < th) :
    deriv (fun f ↦ y * w * (exp (f * y / (2 * th)) - exp ((-f) * y / (2 * th)))) 0 = y ^ 2 * w / th := by
  have hder : HasDerivAt (fun f ↦ y * w * (exp (f * y / (2 * th)) - exp ((-f) * y / (2 * th)))) _ 0 :=
    ((((hasDerivAt_id' _).mul_const y).div_const (2 * th)).exp.fun_sub (((hasDerivAt_id' _).fun_neg.mul_const y).div_const (2 * th)).exp).const_mul (y * w)
  rw [hder.deriv]
  simp
  ring

/-- The crossover temperature q / log z, differentiated with respect to z and multiplied by z, equals minus its own square divided by q. -/
theorem crossover_temperature_log_width_derivative (q z : ℝ) (hq : 0 < q) (hz : 0 < z) (hne : log z ≠ 0) :
    z * deriv (fun z ↦ q / log z) z = (-(q / log z) ^ 2) / q := by
  have hder : HasDerivAt (fun z ↦ q / log z) _ z :=
    (hasDerivAt_const _ q).fun_div ((hasDerivAt_id' _).log (by positivity)) hne
  rw [hder.deriv]
  field_simp
  ring

/-- For square grains separated by slabs in both transverse directions, the ratio of boundary area to grain area is y/x times (2 + y/x). -/
theorem boundary_to_grain_area_ratio_square_columns (x y : ℝ) (hx : 0 < x) (hy : 0 < y) :
    ((x + y) ^ 2 - x ^ 2) / x ^ 2 = y / x * (2 + y / x) := by
  field_simp
  ring

end ElectromigrationThroughTheLatticeAndAlong
